import Mathlib

/-!
# Blum's mean spherical approximation for ions of unequal size: energy, screening and packing

Blum's mean spherical approximation describes an electroneutral mixture of charged hard spheres (densities ρᵢ, diameters dᵢ, valences zᵢ, packing fraction φ) in a dielectric continuum, with screening parameter Γ. Put S₁ = Σρᵢzᵢdᵢ/(1+Γdᵢ), S₃ = Σρᵢdᵢ³/(1+Γdᵢ), C = 2(1−φ)/π and η = S₁/(S₃+C). Blum's solution is assumed: the Coulomb energy per volume is −k_BT·l_B·u, with Bjerrum length l_B and u = ΓΣρᵢzᵢ²/(1+Γdᵢ) + ηS₁.

For two species, ra, da, za are the cation's density, diameter and valence, and rb, dc, −zb the anion's; g, Cs, SAb, SBb, etb, ub denote Γ, C, S₁, S₃, η, u respectively.

For equal diameters d, xs is κd, with κ the inverse Debye length.

Writing η = (S₁/S₃)W gives W = 3Bφ/(1−φ+3Bφ), where B = S₃/Σρᵢdᵢ³ stays constant when densities are scaled at fixed Γ. Bs denotes B, and p denotes φ.
-/

open Real

namespace BlumSMeanSphericalApproximationFor

/-- For one cation and one anion species, the expression Σρᵢzᵢ²/dᵢ − Σρᵢ(zᵢ − y·dᵢ²)²/(dᵢ(1+Γdᵢ)) − Cy², evaluated at y = η, equals Blum's energy function u. -/
theorem quadratic_form_at_eta_equals_energy_function (g ra rb da dc za zb Cs SAb SBb etb ub : ℝ) (hg : 0 < g) (hra : 0 < ra) (hrb : 0 < rb)
    (hda : 0 < da) (hdc : 0 < dc) (hza : 0 < za) (hzb : 0 < zb) (hCs : 0 < Cs)
    (eSAb : SAb = ra * za * da / (1 + g * da) - rb * zb * dc / (1 + g * dc))
    (eSBb : SBb = ra * da ^ 3 / (1 + g * da) + rb * dc ^ 3 / (1 + g * dc))
    (eetb : etb = SAb / (SBb + Cs))
    (eub : ub = g * (ra * za ^ 2 / (1 + g * da) + rb * zb ^ 2 / (1 + g * dc)) + etb * SAb) :
    ra * za ^ 2 / da + rb * zb ^ 2 / dc - ra * (za - etb * da ^ 2) ^ 2 / (da * (1 + g * da)) - rb * ((-zb) - etb * dc ^ 2) ^ 2 / (dc * (1 + g * dc)) - Cs * etb ^ 2 = ub := by
  subst eub eetb eSBb eSAb
  field_simp
  ring

/-- For κd > 0, the value Γd = (√(1+2κd) − 1)/2 satisfies the equal-diameter screening equation Γd(1+Γd) = κd/2. -/
theorem equal_diameter_root_solves_screening_equation (xs : ℝ) (hxs : 0 < xs) :
    (√(1 + 2 * xs) - 1) / 2 * (1 + (√(1 + 2 * xs) - 1) / 2) = xs / 2 := by
  grind

/-- At fixed B > 0, the derivative of the factor W with respect to the packing fraction is 3B at φ = 0. -/
theorem packing_factor_slope_at_zero_packing (Bs : ℝ) (hBs : 0 < Bs) (hne : 1 - 0 + 3 * Bs * 0 ≠ 0) :
    deriv (fun p ↦ 3 * Bs * p / (1 - p + 3 * Bs * p)) 0 = 3 * Bs := by
  have hder : HasDerivAt (fun p ↦ 3 * Bs * p / (1 - p + 3 * Bs * p)) _ 0 :=
    ((hasDerivAt_id' _).const_mul (3 * Bs)).fun_div (((hasDerivAt_id' _).const_sub 1).fun_add ((hasDerivAt_id' _).const_mul (3 * Bs))) (by positivity)
  rw [hder.deriv]
  ring

/-- At fixed B > 0, the derivative of the factor W with respect to the packing fraction is 1/(3B) at the formal value φ = 1. -/
theorem packing_factor_slope_at_unit_packing (Bs : ℝ) (hBs : 0 < Bs) (hne : 1 - 1 + 3 * Bs * 1 ≠ 0) :
    deriv (fun p ↦ 3 * Bs * p / (1 - p + 3 * Bs * p)) 1 = 1 / (3 * Bs) := by
  have hder : HasDerivAt (fun p ↦ 3 * Bs * p / (1 - p + 3 * Bs * p)) _ 1 :=
    ((hasDerivAt_id' _).const_mul (3 * Bs)).fun_div (((hasDerivAt_id' _).const_sub 1).fun_add ((hasDerivAt_id' _).const_mul (3 * Bs))) (by positivity)
  rw [hder.deriv]
  field_simp
  ring

/-- For B > 0, the factor W equals 1/2 at the packing fraction φ = 1/(1+3B). -/
theorem packing_factor_equals_half_at_crossover (Bs : ℝ) (hBs : 0 < Bs) (hne : 1 - 1 / (1 + 3 * Bs) + 3 * Bs * (1 / (1 + 3 * Bs)) ≠ 0) :
    3 * Bs * (1 / (1 + 3 * Bs)) / (1 - 1 / (1 + 3 * Bs) + 3 * Bs * (1 / (1 + 3 * Bs))) = 1 / 2 := by
  field_simp
  ring

end BlumSMeanSphericalApproximationFor
